import Mathlib

/-!
# Duty cycle and pMOS width dependence of a ring oscillator's period

A ring of x identical CMOS inverters (x odd) carries one travelling transition, with repeating stage delays tf for a falling output and tr for a rising one. A node is high for (x+1)/2 falling and (x−1)/2 rising delays; the period is x(tf + tr).

In the model, a stage switches at half the supply and is driven by a constant current proportional to the conducting transistor's width. Each delay is proportional to load capacitance divided by current, and the load is a wire capacitance plus a term proportional to the summed transistor widths. Every pMOS width is multiplied by m, with supply, thresholds and nMOS width fixed. Before this change, s is the pMOS share of the load and w = tr/(tf + tr) the rising edges' share of the period. The ratio of new to old period is (1 − s + sm)(1 − w + w/m).
-/

open Real

namespace DutyCycleAndPmosWidthDependence

/-- The time a node is high, divided by the period x(tf + tr), equals 1/2 plus the delay difference tf − tr divided by twice the period. -/
theorem duty_cycle_eq_half_plus_delay_imbalance (tf tr x : ℝ) (htf : 0 < tf) (htr : 0 < tr) (hx : 0 < x) :
    ((x + 1) / 2 * tf + (x - 1) / 2 * tr) / (x * (tf + tr)) = 1 / 2 + (tf - tr) / (2 * x * (tf + tr)) := by
  field_simp
  ring

/-- For positive m, s and w with w ≠ 1, the period ratio, load factor times drive factor, equals 1 + s(1 − w)(m − 1)(1 − m₀/m), where m₀ = w(1 − s)/(s(1 − w)). -/
theorem period_ratio_under_pmos_width_scaling (m s w : ℝ) (hm : 0 < m) (hs : 0 < s) (hw : 0 < w) (hne : s * (1 - w) ≠ 0) :
    (1 - s + s * m) * (1 - w + w / m) = 1 + s * (1 - w) * (m - 1) * (1 - w * (1 - s) / (s * (1 - w)) / m) := by
  grind

/-- The derivative of the period ratio with respect to the width factor m at m = 1 is s − w, the pMOS share of the load minus the rising edges' share of the period. -/
theorem period_ratio_slope_at_original_pmos_width (s w : ℝ) (hs : 0 < s) (hw : 0 < w) :
    deriv (fun m ↦ (1 - s + s * m) * (1 - w + w / m)) 1 = s - w := by
  have hder : HasDerivAt (fun m ↦ (1 - s + s * m) * (1 - w + w / m)) _ 1 :=
    (((hasDerivAt_id' _).const_mul s).const_add (1 - s)).fun_mul (((hasDerivAt_const _ w).fun_div (hasDerivAt_id' _) (by positivity)).const_add (1 - w))
  rw [hder.deriv]
  ring

end DutyCycleAndPmosWidthDependence
